import Mathlib

/-!
# Lateral spread of holes in a silicon layer with a recombining back surface

Holes diffuse in a laterally uniform, field-free layer of n-type silicon, with constant isotropic diffusion coefficient D and no bulk recombination. The back surface, z = 0, has recombination velocity S, and h = S/D. The absorbing depletion edge lies at z = d; z denotes a hole's birth depth.

For lateral wavenumber k and arrival time t, u(z) is the mean of exp(−Dk²t), counting lost holes as zero. It obeys u″ = k²u, u(d) = 1, u′(0) = h·u(0), giving

u(z) = (cosh(kz) + h·sinh(kz)/k)/(cosh(kd) + h·sinh(kd)/k).

Expanding in k gives the variance of the collected holes' displacement along one lateral axis:

σ² = (d² + hd³/3)/(1 + hd) − (z² + hz³/3)/(1 + hz).

To first order in h, recombination reduces the spread σ by the fraction (h/3)·(d² + dz + z²)/(d + z).
-/

open Real

namespace LateralSpreadOfHolesInA

/-- For positive k, h and d, the expression for u(z) satisfies the recombination boundary condition at the back surface, u′(0) = h·u(0). -/
theorem profile_satisfies_back_surface_condition (k h d : ℝ) (hk : 0 < k) (hh : 0 < h) (hd : 0 < d) :
    deriv (fun z ↦ (cosh (k * z) + h * sinh (k * z) / k) / (cosh (k * d) + h * sinh (k * d) / k)) 0 = h * ((cosh (k * 0) + h * sinh (k * 0) / k) / (cosh (k * d) + h * sinh (k * d) / k)) := by
  have hder : HasDerivAt (fun z ↦ (cosh (k * z) + h * sinh (k * z) / k) / (cosh (k * d) + h * sinh (k * d) / k)) _ 0 :=
    (((hasDerivAt_id' _).const_mul k).cosh.fun_add ((((hasDerivAt_id' _).const_mul k).sinh.const_mul h).div_const k)).div_const (cosh (k * d) + h * sinh (k * d) / k)
  rw [hder.deriv]
  simp only [Real.sinh_eq, Real.cosh_eq, Real.tanh_eq_sinh_div_cosh]
  field_simp
  ring

/-- For a reflecting back surface, h = 0, the expression for the lateral variance σ² reduces to d² − z². -/
theorem lateral_variance_for_reflecting_back (z d : ℝ) (hz : 0 < z) (hd : 0 < d) (hne : 1 + 0 * d ≠ 0) (hne1 : 1 + 0 * z ≠ 0) :
    (d ^ 2 + 0 * d ^ 3 / 3) / (1 + 0 * d) - (z ^ 2 + 0 * z ^ 3 / 3) / (1 + 0 * z) = d ^ 2 - z ^ 2 := by
  ring

/-- For positive z and d, the factor (d² + dz + z²)/(d + z), which multiplies h/3 in the first-order relative decrease of the spread, has derivative z(2d + z)/(d + z)² with respect to the birth depth z. -/
theorem depth_derivative_of_spread_correction_factor (z d : ℝ) (hz : 0 < z) (hd : 0 < d) :
    deriv (fun z ↦ (d ^ 2 + d * z + z ^ 2) / (d + z)) z = z * (2 * d + z) / (d + z) ^ 2 := by
  have hder : HasDerivAt (fun z ↦ (d ^ 2 + d * z + z ^ 2) / (d + z)) _ z :=
    ((((hasDerivAt_id' _).const_mul d).const_add (d ^ 2)).fun_add ((hasDerivAt_id' _).fun_pow 2)).fun_div ((hasDerivAt_id' _).const_add d) (by positivity)
  rw [hder.deriv]
  ring

end LateralSpreadOfHolesInA
